import Mathlib

/-!
# Copper removal in polishing by film formation, dissolution and abrasion

A copper surface under a polishing pad forms a film on its bare sites and loses copper only from its covered sites, by dissolution and abrasion in parallel. Nothing is redeposited. The rates are constant thicknesses of copper metal per unit time: f is the formation rate on a fully bare surface, d and m are the dissolution and abrasion rates on a fully covered one. m is proportional to pressure times relative speed.

ell is the thickness of metal that holds as much copper as a complete film. The covered fraction is thi at time zero, tht at time t and ths in the steady state. Rs is the steady removal rate, and R0s is its static value, without abrasion. aline is the intercept (f + d)/f² of the straight line of 1/(Rs − R0s) against the reciprocal of pressure times speed.
-/

open Real

namespace CopperRemovalInPolishingByFilm

/-- The covered fraction that relaxes exponentially to ths with time constant ell/(f + d + m) satisfies the film balance. ell times its time derivative equals formation on bare sites minus removal from covered sites. -/
theorem exponential_coverage_satisfies_film_balance (f d m ell t thi ths tht : ℝ) (hf : 0 < f) (hd : 0 < d) (hm : 0 < m) (hell : 0 < ell)
    (ht : 0 < t) (hthi : 0 < thi) (eths : ths = f / (f + d + m))
    (etht : tht = ths + (thi - ths) * exp ((-(f + d + m)) * t / ell)) :
    ell * deriv (fun t ↦ f / (f + d + m) + (thi - f / (f + d + m)) * exp ((-(f + d + m)) * t / ell)) t = f * (1 - tht) - (d + m) * tht := by
  subst etht eths
  have hder : HasDerivAt (fun t ↦ f / (f + d + m) + (thi - f / (f + d + m)) * exp ((-(f + d + m)) * t / ell)) _ t :=
    ((((hasDerivAt_id' _).const_mul (-(f + d + m))).div_const ell).exp.const_mul (thi - f / (f + d + m))).const_add (f / (f + d + m))
  rw [hder.deriv]
  field_simp
  ring

/-- At time zero, the exponential expression for the covered fraction equals the initial coverage thi. -/
theorem exponential_coverage_at_time_zero (f d m ell thi : ℝ) (hf : 0 < f) (hd : 0 < d) (hm : 0 < m) (hell : 0 < ell)
    (hthi : 0 < thi) :
    f / (f + d + m) + (thi - f / (f + d + m)) * exp ((-(f + d + m)) * 0 / ell) = thi := by
  norm_num

/-- At the steady coverage, the loss of copper from covered sites by dissolution and abrasion together equals the removal rate f(d + m)/(f + d + m). -/
theorem steady_loss_from_film_eq_removal_rate (f d m Rs ths : ℝ) (hf : 0 < f) (hd : 0 < d) (hm : 0 < m)
    (eRs : Rs = f * (d + m) / (f + d + m)) (eths : ths = f / (f + d + m)) :
    (d + m) * ths = Rs := by
  subst eths eRs
  ring

/-- At the steady coverage, the rate at which bare sites convert metal to film equals the removal rate Rs. -/
theorem steady_film_formation_eq_removal_rate (f d m Rs ths : ℝ) (hf : 0 < f) (hd : 0 < d) (hm : 0 < m)
    (eRs : Rs = f * (d + m) / (f + d + m)) (eths : ths = f / (f + d + m)) :
    f * (1 - ths) = Rs := by
  subst eths eRs
  field_simp
  ring

/-- The reciprocal of the steady removal rate is the sum of the reciprocals of the formation rate and of the combined dissolution and abrasion rate. -/
theorem reciprocal_removal_rate_eq_sum (f d m Rs : ℝ) (hf : 0 < f) (hd : 0 < d) (hm : 0 < m)
    (eRs : Rs = f * (d + m) / (f + d + m)) :
    1 / Rs = 1 / f + 1 / (d + m) := by
  subst eRs
  field_simp
  ring

/-- With the abrasion rate set to zero, the removal law gives the static rate fd/(f + d). -/
theorem removal_rate_without_abrasion (f d R0s : ℝ) (hf : 0 < f) (hd : 0 < d) (hne : f + d + 0 ≠ 0)
    (eR0s : R0s = f * d / (f + d)) :
    f * (d + 0) / (f + d + 0) = R0s := by
  subst eR0s
  ring

/-- The derivative of the steady removal rate with respect to the abrasion rate m is f²/(f + d + m)². -/
theorem deriv_removal_rate_wrt_abrasion_rate (f d m : ℝ) (hf : 0 < f) (hd : 0 < d) (hm : 0 < m) :
    deriv (fun m ↦ f * (d + m) / (f + d + m)) m = f ^ 2 / (f + d + m) ^ 2 := by
  have hder : HasDerivAt (fun m ↦ f * (d + m) / (f + d + m)) _ m :=
    (((hasDerivAt_id' _).const_add d).const_mul f).fun_div ((hasDerivAt_id' _).const_add (f + d)) (by positivity)
  rw [hder.deriv]
  ring

/-- Abrasion at the rate m raises the steady removal rate above its static value by f²/(f + d) times m/(f + d + m). -/
theorem removal_rate_rise_above_static (f d m R0s Rs : ℝ) (hf : 0 < f) (hd : 0 < d) (hm : 0 < m) (eR0s : R0s = f * d / (f + d))
    (eRs : Rs = f * (d + m) / (f + d + m)) :
    Rs - R0s = f ^ 2 / (f + d) * m / (f + d + m) := by
  subst eRs eR0s
  field_simp
  ring

/-- The formation rate exceeds the static removal rate by f²/(f + d). -/
theorem formation_rate_sub_static_rate (f d R0s : ℝ) (hf : 0 < f) (hd : 0 < d) (eR0s : R0s = f * d / (f + d)) :
    f - R0s = f ^ 2 / (f + d) := by
  subst eR0s
  field_simp
  ring

/-- When the abrasion rate equals f + d, the steady removal rate is midway between the static rate and the formation rate. -/
theorem removal_rate_at_half_rise (f d R0s : ℝ) (hf : 0 < f) (hd : 0 < d) (eR0s : R0s = f * d / (f + d)) :
    f * (d + (f + d)) / (f + d + (f + d)) = (R0s + f) / 2 := by
  subst eR0s
  field_simp
  ring

/-- The formation rate is the static removal rate plus the reciprocal of the line intercept aline. -/
theorem formation_rate_from_static_rate_and_intercept (f d R0s aline : ℝ) (hf : 0 < f) (hd : 0 < d) (eR0s : R0s = f * d / (f + d))
    (ealine : aline = (f + d) / f ^ 2) :
    R0s + 1 / aline = f := by
  subst ealine eR0s
  field_simp
  ring

/-- The dissolution rate is the product of the formation rate and the static removal rate, divided by their difference f − R0s. -/
theorem dissolution_rate_from_formation_and_static_rates (f d R0s : ℝ) (hf : 0 < f) (hd : 0 < d) (hne : f - R0s ≠ 0)
    (eR0s : R0s = f * d / (f + d)) :
    f * R0s / (f - R0s) = d := by
  subst eR0s
  grind

end CopperRemovalInPolishingByFilm
